import Mathlib

/-!
# Radical oxidation of two polysilicon grains

Radicals diffuse through the oxide on a (100) and a (111) silicon grain and are the sole oxidant. Their loss in the oxide is first order, and the loss products do not oxidise silicon. Each grain is flat and treated in one dimension without lateral exchange. The profile is quasi-steady, and interface motion is left out of the flux balance.

x is the distance from the outer oxide surface, X the oxide thickness, D the radical diffusivity, L = √(D/κ) the loss length for loss rate constant κ, and C0 the radical concentration just inside the outer surface. k is the interface rate constant of a grain, with value p on (100) and q on (111). Nn is the number of radicals consumed per volume of new oxide. C0, D, L and Nn are the same for both grains. The growth rate is (C0/Nn) / (cosh(X/L)/k + (L/D) sinh(X/L)).
-/

open Real

namespace RadicalOxidationOfTwoPolysiliconGrains

/-- At the outer oxide surface, x = 0, the radical concentration profile takes the value C0. -/
theorem radical_profile_at_outer_surface (X L D k C0 : ℝ) (hX : 0 < X) (hL : 0 < L) (hD : 0 < D) (hk : 0 < k) (hC0 : 0 < C0) :
    C0 * (cosh ((X - 0) / L) + k * L / D * sinh ((X - 0) / L)) / (cosh (X / L) + k * L / D * sinh (X / L)) = C0 := by
  field_simp
  ring

/-- At the silicon interface, x = X, the diffusive flux −D dC/dx of the radical profile C(x) equals the interface consumption k C(X). -/
theorem diffusive_flux_eq_consumption_at_interface (X L D k C0 : ℝ) (hX : 0 < X) (hL : 0 < L) (hD : 0 < D) (hk : 0 < k) (hC0 : 0 < C0) :
    (-D) * deriv (fun x ↦ C0 * (cosh ((X - x) / L) + k * L / D * sinh ((X - x) / L)) / (cosh (X / L) + k * L / D * sinh (X / L))) X = k * (C0 * (cosh ((X - X) / L) + k * L / D * sinh ((X - X) / L)) / (cosh (X / L) + k * L / D * sinh (X / L))) := by
  have hder : HasDerivAt (fun x ↦ C0 * (cosh ((X - x) / L) + k * L / D * sinh ((X - x) / L)) / (cosh (X / L) + k * L / D * sinh (X / L))) _ X :=
    (((((hasDerivAt_id' _).const_sub X).div_const L).cosh.fun_add ((((hasDerivAt_id' _).const_sub X).div_const L).sinh.const_mul (k * L / D))).const_mul C0).div_const (cosh (X / L) + k * L / D * sinh (X / L))
  rw [hder.deriv]
  simp only [Real.sinh_eq, Real.cosh_eq, Real.tanh_eq_sinh_div_cosh]
  field_simp
  ring

/-- At equal oxide thickness X, the growth rate on (111) divided by that on (100) is (1/p + (L/D) tanh(X/L)) / (1/q + (L/D) tanh(X/L)). -/
theorem growth_rate_ratio_at_equal_thickness (X L D C0 Nn p q : ℝ) (hX : 0 < X) (hL : 0 < L) (hD : 0 < D) (hC0 : 0 < C0)
    (hNn : 0 < Nn) (hp : 0 < p) (hq : 0 < q) :
    C0 / Nn / (cosh (X / L) / q + L / D * sinh (X / L)) / (C0 / Nn / (cosh (X / L) / p + L / D * sinh (X / L))) = (1 / p + L / D * tanh (X / L)) / (1 / q + L / D * tanh (X / L)) := by
  rw [Real.tanh_eq_sinh_div_cosh]
  field_simp

end RadicalOxidationOfTwoPolysiliconGrains
